import Mathlib

/-!
# Spin coating of a drying polymer solution: outflow and polymer loss

A uniform layer of polymer solution, of thickness hh, density rh and viscosity et, lies on a disc turning at constant angular velocity om. The liquid is Newtonian and viscous stress balances the centrifugal force, with no slip at the disc and no stress at the surface. At distance rr from the axis, the radial volume flux per unit circumference is then q = rh·om²·rr·hh³/(3·et). Solvent evaporates at the rate Es, a volume per area and time. The polymer volume fraction ph is uniform through the depth, and S = ph·hh is the polymer volume per area, which becomes the dry thickness when flow ends. Outflow removes solution while evaporation removes only solvent, so with time t the balances, taken here as premises, are dS/dt = −ph·2·rh·om²·hh³/(3·et) and d(ph)/dt = ph·Es/hh. All variables in the theorems are positive.
-/

open Real

namespace SpinCoatingOfADryingPolymer

/-- For a layer of uniform thickness and viscosity, the divergence (1/rr)·d(rr·q)/d(rr) of the radial flux equals 2·rh·om²·hh³/(3·et), which does not depend on rr. -/
theorem radial_flux_divergence_independent_of_radius (rr hh rh om et : ℝ) (hrr : 0 < rr) (hhh : 0 < hh) (hrh : 0 < rh) (hom : 0 < om)
    (het : 0 < et) :
    deriv (fun rr ↦ rr ^ 2 * rh * om ^ 2 * hh ^ 3 / (3 * et)) rr / rr = 2 * rh * om ^ 2 * hh ^ 3 / (3 * et) := by
  have hder : HasDerivAt (fun rr ↦ rr ^ 2 * rh * om ^ 2 * hh ^ 3 / (3 * et)) _ rr :=
    (((((hasDerivAt_id' _).fun_pow 2).mul_const rh).mul_const (om ^ 2)).mul_const (hh ^ 3)).div_const (3 * et)
  rw [hder.deriv]
  field_simp
  ring

/-- With S = ph·hh and the two rates given by the balances, the chain-rule expression −3·S⁻⁴·(dS/dt)/(d(ph)/dt) for d(S⁻³)/d(ph) simplifies algebraically to 2·rh·om²/(ph⁴·et·Es), in which the thickness hh has cancelled. -/
theorem inverse_cube_polymer_volume_rate_over_concentration_rate (hh rh om et Es ph : ℝ) (hhh : 0 < hh) (hrh : 0 < rh) (hom : 0 < om) (het : 0 < et)
    (hEs : 0 < Es) (hph : 0 < ph) :
    (-3) * (1 / (ph * hh) ^ 4) * ((-ph) * 2 * rh * om ^ 2 * hh ^ 3 / (3 * et)) / (ph * Es / hh) = 2 * rh * om ^ 2 / (ph ^ 4 * et * Es) := by
  field_simp

end SpinCoatingOfADryingPolymer
